import Mathlib

/-!
# Electron capture at a Landau–Zener curve crossing: coupling, width and Massey parameter

An ion captures an electron, As²⁺ + X → As⁺ + X⁺, at one curve crossing, the nuclei following a prescribed path. Two diabatic states cross at distance Rp; x is the internuclear distance minus Rp. Their energy difference is Fp·x, their constant coupling Vp. The adiabatic states have mixing angle θ = π/4 − arctan(Fp·x/(2Vp))/2, radial coupling −dθ/dx of width Wp = 4Vp/Fp, and minimum gap 2Vp. hb is ħ, u the constant radial speed, xx the Massey parameter. The Landau–Zener probability of changing adiabatic state is taken as exp(−v₀/u), with v₀ = 2πVp²/(hb·Fp).

In the last theorem u is instead the relative collision speed. Straight paths with two passages, interference averaged, give the high-speed capture cross section 4πRp²v₀/u. There a flat entrance curve and a Coulomb exit curve give Fp = kp/Rp², with kp = e²/(4πε₀).
-/

open Real

namespace ElectronCaptureAtALandauZener

/-- The radial coupling −dθ/dx of the adiabatic states equals (Fp·Vp/4)/((Fp·x/2)² + Vp²), a Lorentzian in x. -/
theorem neg_deriv_mixing_angle_eq_lorentzian (x Fp Vp : ℝ) (hFp : 0 < Fp) (hVp : 0 < Vp) (hne : (Fp * x / 2) ^ 2 + Vp ^ 2 ≠ 0) :
    -deriv (fun x ↦ π / 4 - arctan (Fp * x / (2 * Vp)) / 2) x = Fp * Vp / 4 / ((Fp * x / 2) ^ 2 + Vp ^ 2) := by
  have hder : HasDerivAt (fun x ↦ π / 4 - arctan (Fp * x / (2 * Vp)) / 2) _ x :=
    ((((hasDerivAt_id' _).const_mul Fp).div_const (2 * Vp)).arctan.div_const 2).const_sub (π / 4)
  rw [hder.deriv]
  field_simp
  ring

/-- With Wp = 4Vp/Fp, the Lorentzian coupling (Wp/4)/(x² + Wp²/4) has the value 1/Wp at the crossing, x = 0. -/
theorem lorentzian_coupling_at_crossing_eq_inverse_width (Fp Vp Wp : ℝ) (hFp : 0 < Fp) (hVp : 0 < Vp) (hne : 0 ^ 2 + (4 * Vp / Fp) ^ 2 / 4 ≠ 0)
    (eWp : Wp = 4 * Vp / Fp) :
    4 * Vp / Fp / 4 / (0 ^ 2 + (4 * Vp / Fp) ^ 2 / 4) = 1 / Wp := by
  subst eWp
  field_simp
  ring

/-- At x = Wp/2 the Lorentzian coupling has the value 1/(2Wp), half its value at the crossing. -/
theorem lorentzian_coupling_at_half_width_eq_half_height (Fp Vp Wp : ℝ) (hFp : 0 < Fp) (hVp : 0 < Vp) (eWp : Wp = 4 * Vp / Fp) :
    4 * Vp / Fp / 4 / ((Wp / 2) ^ 2 + (4 * Vp / Fp) ^ 2 / 4) = 1 / (2 * Wp) := by
  subst eWp
  field_simp
  ring

/-- With the Massey parameter xx = 2Vp·Wp/(hb·u), gap times width over ħ times radial speed, the quantity 2πVp²/(hb·u·Fp) in the Landau–Zener exponent equals π·xx/4. -/
theorem landau_zener_exponent_eq_pi_mul_massey_div_four (Fp Vp u hb Wp xx : ℝ) (hFp : 0 < Fp) (hVp : 0 < Vp) (hu : 0 < u) (hhb : 0 < hb)
    (eWp : Wp = 4 * Vp / Fp) (exx : xx = 2 * Vp * Wp / (hb * u)) :
    2 * π * Vp ^ 2 / (hb * u * Fp) = π * xx / 4 := by
  subst exx eWp
  ring

/-- For the Coulomb slope difference kp/Rp², the high-speed expression 4πRp²v₀/u for the capture cross section at collision speed u equals π²·kp·W²/(2·hb·u), where W = 4Vp·Rp²/kp is the width of the Lorentzian coupling. -/
theorem high_speed_cross_section_in_terms_of_width (Vp u hb kp Rp : ℝ) (hVp : 0 < Vp) (hu : 0 < u) (hhb : 0 < hb) (hkp : 0 < kp)
    (hRp : 0 < Rp) :
    4 * π * Rp ^ 2 * (2 * π * Vp ^ 2 / (hb * kp / Rp ^ 2)) / u = π ^ 2 * kp * (4 * Vp * Rp ^ 2 / kp) ^ 2 / (2 * hb * u) := by
  field_simp
  ring

end ElectronCaptureAtALandauZener
